import Mathlib

/-!
# Surface ripples on a stressed germanium seed during a temperature ramp

A germanium seed on silicon, modelled as an isotropic elastic half-space under uniform biaxial stress sg (tension positive), is heated while its ripples evolve by surface diffusion, to first order in height. Ym is Young's modulus, nn Poisson's ratio, Yp = Ym/(1 − nn²) the plane-strain modulus and gs the surface energy per area. At the traction-free surface, a ripple adds dd to the in-plane stress along its wavevector and, in plane strain, nn·dd along its crests. A ripple of wavenumber k has amplitude growth rate B·k³(qq − k), with qq = 2sg²/(Yp·gs) and a temperature-dependent coefficient B > 0. mi numbers the harmonics of a periodic cell of length 8π/(3qq). The fastest mode, k = 3qq/4, grows by the factor exp(27qq⁴J/256), where J is the time integral of B. la = ln A, where A > 1 is the limit on amplitude amplification.
-/

open Real

namespace SurfaceRipplesOnAStressedGermanium

/-- For a tensile stress sg and in-plane surface stresses sg + dd and sg + nn·dd, the derivative of the elastic energy density with respect to dd at dd = 0 is sg(1 − nn²)/Ym. -/
theorem elastic_energy_density_derivative_in_plane_strain (sg Ym nn : ℝ) (hsg : 0 < sg) (hYm : 0 < Ym) (hnn : 0 < nn) :
    deriv (fun dd ↦ ((sg + dd) ^ 2 + (sg + nn * dd) ^ 2 - 2 * nn * (sg + dd) * (sg + nn * dd)) / (2 * Ym)) 0 = sg * (1 - nn ^ 2) / Ym := by
  have hder : HasDerivAt (fun dd ↦ ((sg + dd) ^ 2 + (sg + nn * dd) ^ 2 - 2 * nn * (sg + dd) * (sg + nn * dd)) / (2 * Ym)) _ 0 :=
    (((((hasDerivAt_id' _).const_add sg).fun_pow 2).fun_add ((((hasDerivAt_id' _).const_mul nn).const_add sg).fun_pow 2)).fun_sub ((((hasDerivAt_id' _).const_add sg).const_mul (2 * nn)).fun_mul (((hasDerivAt_id' _).const_mul nn).const_add sg))).div_const (2 * Ym)
  rw [hder.deriv]
  ring

/-- The growth rate at wavenumber 3qq/4 minus that at wavenumber k, divided by B, is 27qq⁴/256 − k³(qq − k). It factors as (k − 3qq/4)²(k² + qq·k/2 + 3qq²/16). -/
theorem growth_rate_gap_factorization (k qq : ℝ) (hk : 0 < k) (hqq : 0 < qq) :
    27 * qq ^ 4 / 256 - k ^ 3 * (qq - k) = (k - 3 * qq / 4) ^ 2 * (k ^ 2 + qq * k / 2 + 3 * qq ^ 2 / 16) := by
  ring

/-- At the harmonic wavenumber k = 3·mi·qq/4, the growth rate divided by B equals mi³(4 − 3mi) times 27qq⁴/256, the value for the first harmonic. -/
theorem growth_rate_of_cell_harmonic (qq mi : ℝ) (hqq : 0 < qq) (hmi : 0 < mi) :
    (3 * mi * qq / 4) ^ 3 * (qq - 3 * mi * qq / 4) = mi ^ 3 * (4 - 3 * mi) * 27 * qq ^ 4 / 256 := by
  ring

/-- With qq = 2sg²/(Yp·gs), the ramp budget for J, 256·la/(27qq⁴), equals 16(Yp·gs)⁴·la/(27sg⁸). -/
theorem ramp_budget_in_terms_of_stress (sg Yp gs la : ℝ) (hsg : 0 < sg) (hYp : 0 < Yp) (hgs : 0 < gs) (hla : 0 < la) :
    256 * la / (27 * (2 * sg ^ 2 / (Yp * gs)) ^ 4) = 16 * (Yp * gs) ^ 4 * la / (27 * sg ^ 8) := by
  field_simp
  ring

end SurfaceRipplesOnAStressedGermanium
